import Mathlib

/-!
# Amplitude equations of finite-temperature coupled cluster

In grand canonical coupled cluster, with H = H₀ + V, inverse temperature β and chemical potential μ, each weighted excitation amplitude obeys ds/dτ = −(D·s + S[s]) with s(0) = 0. Here tau is the imaginary time τ, D the excitation energy under H₀, and S the interaction term.

In the first theorem, a single spin orbital of energy ε is perturbed by V = v·c†c, so D = 0. Then en is β(ε − μ), pn is the Fermi occupation, and sone is the singles amplitude.

In the second, S is taken to first order in V, so S = w·v. Here v is the excitation's matrix element, w its thermal weight (a factor n per hole and 1 − n per particle, n being the orbital's occupation), and sfirst the first-order amplitude.

Both theorems take tau and v positive.
-/

open Real

namespace AmplitudeEquationsOfFiniteTemperatureCoupled

/-- For en > 0, occupation pn = 1/(1 + exp(en)) and a nonzero denominator, the amplitude sone = pn(1 − pn)(exp(−vτ) − 1)/(1 − pn + pn·exp(−vτ)) has τ-derivative −v[pn(1 − pn) + (1 − 2pn)·sone − sone²]. -/
theorem single_orbital_amplitude_satisfies_riccati_equation (tau v en pn sone : ℝ) (htau : 0 < tau) (hv : 0 < v) (hen : 0 < en)
    (hne : 1 - pn + pn * exp ((-v) * tau) ≠ 0)
    (hne1 : 1 - 1 / (1 + exp en) + 1 / (1 + exp en) * exp ((-v) * tau) ≠ 0)
    (epn : pn = 1 / (1 + exp en))
    (esone : sone = pn * (1 - pn) * (exp ((-v) * tau) - 1) / (1 - pn + pn * exp ((-v) * tau))) :
    deriv (fun tau ↦ 1 / (1 + exp en) * (1 - 1 / (1 + exp en)) * (exp ((-v) * tau) - 1) / (1 - 1 / (1 + exp en) + 1 / (1 + exp en) * exp ((-v) * tau))) tau = (-v) * (pn * (1 - pn) + (1 - 2 * pn) * sone - sone ^ 2) := by
  subst esone epn
  have hder : HasDerivAt (fun tau ↦ 1 / (1 + exp en) * (1 - 1 / (1 + exp en)) * (exp ((-v) * tau) - 1) / (1 - 1 / (1 + exp en) + 1 / (1 + exp en) * exp ((-v) * tau))) _ tau :=
    ((((hasDerivAt_id' _).const_mul (-v)).exp.sub_const 1).const_mul (1 / (1 + exp en) * (1 - 1 / (1 + exp en)))).fun_div ((((hasDerivAt_id' _).const_mul (-v)).exp.const_mul (1 / (1 + exp en))).const_add (1 - 1 / (1 + exp en))) hne1
  rw [hder.deriv]
  grind

/-- For positive excitation energy D and weight w, the first-order amplitude sfirst = −w·v·(1 − exp(−Dτ))/D has τ-derivative −(D·sfirst + w·v). -/
theorem first_order_amplitude_satisfies_linear_equation (D tau v w sfirst : ℝ) (hD : 0 < D) (htau : 0 < tau) (hv : 0 < v) (hw : 0 < w)
    (esfirst : sfirst = (-w) * v * (1 - exp ((-D) * tau)) / D) :
    deriv (fun tau ↦ (-w) * v * (1 - exp ((-D) * tau)) / D) tau = -(D * sfirst + w * v) := by
  subst esfirst
  have hder : HasDerivAt (fun tau ↦ (-w) * v * (1 - exp ((-D) * tau)) / D) _ tau :=
    ((((hasDerivAt_id' _).const_mul (-D)).exp.const_sub 1).const_mul ((-w) * v)).div_const D
  rw [hder.deriv]
  field_simp
  ring

end AmplitudeEquationsOfFiniteTemperatureCoupled
